import Mathlib

/-!
# Hole transport in a narrow trench mesa

Holes flow upward through a narrow silicon mesa between trenches to a base junction, where their density is zero. The mesa has equal electron and hole densities and no electron current. x is the depth below the junction, L the trench depth below it, qs the elementary charge, th the thermal energy k_BT.

First, prof = b·x + d·x² is a trial hole density, Efield the downward field and mus the local hole mobility. Then sol is the hole density for mobility μ₀/(sg + sol/gs): μ₀ is the low-density bulk mobility, sg the surface-scattering factor, gs the carrier–carrier scattering density, and us·gs the density at depth L if the mobility were μ₀ throughout.

Last, carrier–carrier scattering is instead electron–hole friction with coefficient Cs. There mus is μ₀, ps the hole density, and vs, slope and Edrag are the mean hole velocity, density gradient and field, all taken upward.
-/

open Real

namespace HoleTransportInANarrowTrench

/-- For a hole density b·x + d·x² and the field that stops the electron current, drift and diffusion together give a hole current density of twice the diffusion term. -/
theorem hole_current_is_twice_diffusion_for_quadratic_profile (x b d qs mus th prof Efield : ℝ) (hx : 0 < x) (hb : 0 < b) (hd : 0 < d) (hqs : 0 < qs)
    (hmus : 0 < mus) (hth : 0 < th) (eprof : prof = b * x + d * x ^ 2)
    (eEfield : Efield = (-th) / qs * deriv (fun x ↦ b * x + d * x ^ 2) x / prof) :
    qs * mus * prof * Efield - th * mus * deriv (fun x ↦ b * x + d * x ^ 2) x = (-2) * th * mus * deriv (fun x ↦ b * x + d * x ^ 2) x := by
  subst eEfield eprof
  have hder : HasDerivAt (fun x ↦ b * x + d * x ^ 2) _ x :=
    ((hasDerivAt_id' _).const_mul b).fun_add (((hasDerivAt_id' _).fun_pow 2).const_mul d)
  rw [hder.deriv]
  field_simp
  ring

/-- The exponential hole density satisfies the current equation with density-dependent mobility: its gradient divided by sg + sol/gs equals us·gs/L, whatever the depth. -/
theorem exponential_profile_satisfies_hole_current_equation (x sg gs us L sol : ℝ) (hx : 0 < x) (hsg : 0 < sg) (hgs : 0 < gs) (hus : 0 < us)
    (hL : 0 < L) (hne : sg + sol / gs ≠ 0) (esol : sol = sg * gs * (exp (us * x / L) - 1)) :
    deriv (fun x ↦ sg * gs * (exp (us * x / L) - 1)) x / (sg + sol / gs) = us * gs / L := by
  subst esol
  have hder : HasDerivAt (fun x ↦ sg * gs * (exp (us * x / L) - 1)) _ x :=
    ((((hasDerivAt_id' _).const_mul us).div_const L).exp.sub_const 1).const_mul (sg * gs)
  rw [hder.deriv]
  field_simp
  ring

/-- The exponential hole density is zero at the base junction, x = 0. -/
theorem exponential_profile_vanishes_at_base_junction (sg gs us L : ℝ) (hsg : 0 < sg) (hgs : 0 < gs) (hus : 0 < us) (hL : 0 < L) :
    sg * gs * (exp (us * 0 / L) - 1) = 0 := by
  norm_num

/-- With the density gradient −sg·qs·ps·vs/(2·mus·th) and the field given by the electron force balance, the hole force balance also holds. The field and diffusion forces on the holes equal the sum of the scattering term qs·sg·ps·vs/mus and the electron–hole drag Cs·ps²·vs. -/
theorem hole_force_balance_with_electron_hole_drag (qs mus th sg ps vs Cs slope Edrag : ℝ) (hqs : 0 < qs) (hmus : 0 < mus) (hth : 0 < th)
    (hsg : 0 < sg) (hps : 0 < ps) (hvs : 0 < vs) (hCs : 0 < Cs)
    (eslope : slope = (-sg) * qs * ps * vs / (2 * mus * th))
    (eEdrag : Edrag = (Cs * ps ^ 2 * vs - th * slope) / (qs * ps)) :
    qs * ps * Edrag - th * slope = qs * sg * ps * vs / mus + Cs * ps ^ 2 * vs := by
  subst eEdrag eslope
  field_simp
  ring

end HoleTransportInANarrowTrench
